import Mathlib

/-!
# Most likely path of a qubit under continuous measurement of σx and σz

A qubit with zero Hamiltonian is weakly monitored by ideal σx and σz detectors with rates gx, gz (inverse measurement times) and readouts rx, rz. Its Bloch vector q = (x, y, z) has velocity f = (fx, fy, fz), and gsum = gx·rx·x + gz·rz·z. Up to a constant, the record's log probability density is ∫F dt, with F = −gx(rx²−2rx·x+1)/2 − gz(rz²−2rz·z+1)/2. The most likely path between two states obeys Hamilton's equations for the stochastic Hamiltonian H = p·f + F. The Lagrange multipliers p = (px, py, pz) have time derivatives dpx, dpy, dpz; w = p·q; ux, uz are the optimal readouts. Theorems in Cartesian components assume x, y, z > 0. For pure states with x = sin(th), z = cos(th), el is the momentum conjugate to the angle th, Dd = gx·cos²(th) + gz·sin²(th), and bb = (gx−gz)·sin(th)·cos(th).
-/

open Real

namespace MostLikelyPathOfAQubit

/-- Minus the derivative of the stochastic Hamiltonian with respect to y, at fixed x, z, multipliers and readouts, equals gsum·py. This is the right-hand side of Hamilton's equation for py. -/
theorem neg_hamiltonian_deriv_y_eq_gsum_mul_py (x y z px py pz rx rz gx gz gsum dpy : ℝ) (hx : 0 < x) (hy : 0 < y) (hz : 0 < z)
    (hgx : 0 < gx) (hgz : 0 < gz) (egsum : gsum = gx * rx * x + gz * rz * z)
    (edpy : dpy = gsum * py) :
    -deriv (fun y ↦ px * (gx * rx - (gx * rx * x + gz * rz * z) * x) + py * ((-(gx * rx * x + gz * rz * z)) * y) + pz * (gz * rz - (gx * rx * x + gz * rz * z) * z) + ((-gx) * (rx ^ 2 - 2 * rx * x + 1) / 2 - gz * (rz ^ 2 - 2 * rz * z + 1) / 2)) y = dpy := by
  subst edpy egsum
  have hder : HasDerivAt (fun y ↦ px * (gx * rx - (gx * rx * x + gz * rz * z) * x) + py * ((-(gx * rx * x + gz * rz * z)) * y) + pz * (gz * rz - (gx * rx * x + gz * rz * z) * z) + ((-gx) * (rx ^ 2 - 2 * rx * x + 1) / 2 - gz * (rz ^ 2 - 2 * rz * z + 1) / 2)) _ y :=
    (((((hasDerivAt_id' _).const_mul (-(gx * rx * x + gz * rz * z))).const_mul py).const_add (px * (gx * rx - (gx * rx * x + gz * rz * z) * x))).add_const (pz * (gz * rz - (gx * rx * x + gz * rz * z) * z))).add_const ((-gx) * (rx ^ 2 - 2 * rx * x + 1) / 2 - gz * (rz ^ 2 - 2 * rz * z + 1) / 2)
  rw [hder.deriv]
  ring

/-- At the optimal readouts ux = x + px − x·w and uz = z + pz − z·w, the stochastic Hamiltonian equals gx(ux² − 1)/2 + gz(uz² − 1)/2. -/
theorem hamiltonian_at_optimal_readouts (x y z px py pz gx gz w ux uz : ℝ) (hx : 0 < x) (hy : 0 < y) (hz : 0 < z) (hgx : 0 < gx)
    (hgz : 0 < gz) (ew : w = px * x + py * y + pz * z) (eux : ux = x + px - x * w)
    (euz : uz = z + pz - z * w) :
    px * (gx * ux - (gx * ux * x + gz * uz * z) * x) + py * ((-(gx * ux * x + gz * uz * z)) * y) + pz * (gz * uz - (gx * ux * x + gz * uz * z) * z) + ((-gx) * (ux ^ 2 - 2 * ux * x + 1) / 2 - gz * (uz ^ 2 - 2 * uz * z + 1) / 2) = gx * (ux ^ 2 - 1) / 2 + gz * (uz ^ 2 - 1) / 2 := by
  subst euz eux ew
  ring

/-- With the rates of change of p and q given by Hamilton's equations, the product-rule expression (dp/dt)·q + p·f for the rate of change of w equals gx·rx·(x·w − x + px) + gz·rz·(z·w − z + pz). -/
theorem rate_of_multiplier_dot_bloch_vector (x y z px py pz rx rz gx gz gsum w dpx dpy dpz fx fy fz : ℝ) (hx : 0 < x) (hy : 0 < y)
    (hz : 0 < z) (hgx : 0 < gx) (hgz : 0 < gz) (egsum : gsum = gx * rx * x + gz * rz * z)
    (ew : w = px * x + py * y + pz * z) (edpx : dpx = gx * rx * (w - 1) + gsum * px)
    (edpy : dpy = gsum * py) (edpz : dpz = gz * rz * (w - 1) + gsum * pz)
    (efx : fx = gx * rx - gsum * x) (efy : fy = (-gsum) * y) (efz : fz = gz * rz - gsum * z) :
    dpx * x + dpy * y + dpz * z + px * fx + py * fy + pz * fz = gx * rx * (x * w - x + px) + gz * rz * (z * w - z + pz) := by
  subst efz efy efx edpz edpy edpx ew egsum
  ring

/-- The expression 2q·f for the rate of change of the squared length of the Bloch vector equals 2(1 − |q|²)·gsum. -/
theorem rate_of_squared_bloch_length (x y z rx rz gx gz gsum fx fy fz : ℝ) (hx : 0 < x) (hy : 0 < y) (hz : 0 < z)
    (hgx : 0 < gx) (hgz : 0 < gz) (egsum : gsum = gx * rx * x + gz * rz * z)
    (efx : fx = gx * rx - gsum * x) (efy : fy = (-gsum) * y) (efz : fz = gz * rz - gsum * z) :
    2 * (x * fx + y * fy + z * fz) = 2 * (1 - x ^ 2 - y ^ 2 - z ^ 2) * gsum := by
  subst efz efy efx egsum
  ring

/-- For a pure state in the xz plane, the angular velocity gx·rx·cos(th) − gz·rz·sin(th), evaluated at the optimal readouts rx = sin(th) + el·cos(th) and rz = cos(th) − el·sin(th), equals bb + Dd·el. -/
theorem angular_velocity_at_optimal_readouts (th el gx gz Dd bb : ℝ) (hgx : 0 < gx) (hgz : 0 < gz)
    (eDd : Dd = gx * (cos th) ^ 2 + gz * (sin th) ^ 2)
    (ebb : bb = (gx - gz) * sin th * cos th) :
    gx * (sin th + el * cos th) * cos th - gz * (cos th - el * sin th) * sin th = bb + Dd * el := by
  subst ebb eDd
  ring

end MostLikelyPathOfAQubit
